import Mathlib

/-!
# Law of mass action: chemical potential, pressure and the ammonia equilibrium

A dilute ideal gas mixture reacts at temperature T; th is kT. With Stirling's formula, a species of n1 molecules contributes n1·(ea + th·(ln(n1/q) − 1)) to the Helmholtz free energy, where ea is its ground-level energy and q its molecular partition function. In the chemical potential, q1 is q; in the pressure, q1 is q/vol, independent of the volume vol. In the rate-equation description, fa is the mean occupation of a single-molecule state and ea is that state's energy. Energies share a common zero; the theorems assume ea > 0.

For N₂ + 3 H₂ ⇌ 2 NH₃ with a 1:3 feed, xg is the equilibrium ammonia mole fraction and gg = (3√3/16)·√Kp·p/p°, with Kp the dimensionless equilibrium constant, p the total pressure and p° the standard pressure. Mass action then reads xg/(1 − xg)² = gg.
-/

open Real

namespace LawOfMassActionChemicalPotential

/-- The derivative of a species' free energy with respect to its number of molecules n1, at fixed temperature and volume, is the chemical potential ea + th·ln(n1/q1). -/
theorem chemical_potential_from_free_energy (th n1 q1 ea : ℝ) (hth : 0 < th) (hn1 : 0 < n1) (hq1 : 0 < q1) (hea : 0 < ea) :
    deriv (fun n1 ↦ n1 * (ea + th * (log (n1 / q1) - 1))) n1 = ea + th * log (n1 / q1) := by
  have hder : HasDerivAt (fun n1 ↦ n1 * (ea + th * (log (n1 / q1) - 1))) _ n1 :=
    (hasDerivAt_id' _).fun_mul ((((((hasDerivAt_id' _).div_const q1).log (by positivity)).sub_const 1).const_mul th).const_add ea)
  rw [hder.deriv]
  field_simp
  ring

/-- With the partition function q1·vol proportional to the volume, minus the volume derivative of a species' free energy is its ideal-gas partial pressure n1·th/vol. -/
theorem partial_pressure_from_free_energy (th vol n1 q1 ea : ℝ) (hth : 0 < th) (hvol : 0 < vol) (hn1 : 0 < n1) (hq1 : 0 < q1)
    (hea : 0 < ea) :
    -deriv (fun vol ↦ n1 * (ea + th * (log (n1 / (q1 * vol)) - 1))) vol = n1 * th / vol := by
  have hder : HasDerivAt (fun vol ↦ n1 * (ea + th * (log (n1 / (q1 * vol)) - 1))) _ vol :=
    ((((((hasDerivAt_const _ n1).fun_div ((hasDerivAt_id' _).const_mul q1) (by positivity)).log (by positivity)).sub_const 1).const_mul th).const_add ea).const_mul n1
  rw [hder.deriv]
  field_simp
  ring

/-- The derivative of fa·(ln fa + ea/th − 1), the free-energy term of one state in units of kT, with respect to the occupation fa is ln fa + ea/th. -/
theorem occupation_derivative_of_state_free_energy (th ea fa : ℝ) (hth : 0 < th) (hea : 0 < ea) (hfa : 0 < fa) :
    deriv (fun fa ↦ fa * (log fa + ea / th - 1)) fa = log fa + ea / th := by
  have hder : HasDerivAt (fun fa ↦ fa * (log fa + ea / th - 1)) _ fa :=
    (hasDerivAt_id' _).fun_mul ((((hasDerivAt_id' _).log (by positivity)).add_const (ea / th)).sub_const 1)
  rw [hder.deriv]
  field_simp
  ring

/-- For gg > 0, the ammonia mole fraction xg = 2·gg/(1 + 2·gg + √(1 + 4·gg)), assumed different from 1, satisfies the equilibrium condition xg/(1 − xg)² = gg. -/
theorem ammonia_fraction_solves_mass_action (gg xg : ℝ) (hgg : 0 < gg) (hne : (1 - xg) ^ 2 ≠ 0)
    (exg : xg = 2 * gg / (1 + 2 * gg + √(1 + 4 * gg))) :
    xg / (1 - xg) ^ 2 = gg := by
  subst exg
  grind

end LawOfMassActionChemicalPotential
